import Mathlib

/-!
# Coexistence lines and their slopes in a predominance diagram with two gases

A metal M forms pure condensed phases of fixed composition in an ideal-gas reservoir containing X₂ and Y₂, at fixed temperature T and total pressure p°. Here u = log₁₀(p(X₂)/p°) is plotted vertically, v = log₁₀(p(Y₂)/p°) horizontally, and L = RT·ln(10). Per mole of M, a phase with standard formation Gibbs energy G, X content a and Y content b has Gibbs energy ω = G−(L/2)(a·u+b·v) relative to metal and reservoir. Coexistence requires equal ω.

Phases 1 and 2 have formation energies G1, G2, positive X contents a1, a2 and positive Y contents b1, b2. Contents are per M atom, except alongside mm and kk, the M atoms per formula unit of phases 1 and 2, where they are per formula unit. In the zinc theorem (X = S, Y = O), G1, G2, G3 belong to ZnS, ZnO, ZnSO₄.
-/

open Real

namespace CoexistenceLinesAndTheirSlopesIn

/-- The Gibbs energy ω₂ − ω₁ of converting phase 1 into phase 2 equals the standard value G2 − G1 minus (L/2)[(a2 − a1)u + (b2 − b1)v]. -/
theorem reaction_gibbs_energy_at_given_pressures (a1 b1 a2 b2 G1 G2 u v L : ℝ) (ha1 : 0 < a1) (hb1 : 0 < b1) (ha2 : 0 < a2) (hb2 : 0 < b2)
    (hL : 0 < L) :
    G2 - L / 2 * (a2 * u + b2 * v) - (G1 - L / 2 * (a1 * u + b1 * v)) = G2 - G1 - L / 2 * ((a2 - a1) * u + (b2 - b1) * v) := by
  ring

/-- Two phases with different X contents have equal ω at every point of the straight line u = 2(G2 − G1)/[(a2 − a1)L] − [(b2 − b1)/(a2 − a1)]v. -/
theorem gibbs_energies_equal_on_coexistence_line (a1 b1 a2 b2 G1 G2 v L : ℝ) (ha1 : 0 < a1) (hb1 : 0 < b1) (ha2 : 0 < a2) (hb2 : 0 < b2)
    (hL : 0 < L) (hne : (a2 - a1) * L ≠ 0) (hne1 : a2 - a1 ≠ 0) :
    G2 - L / 2 * (a2 * (2 * (G2 - G1) / ((a2 - a1) * L) - (b2 - b1) / (a2 - a1) * v) + b2 * v) = G1 - L / 2 * (a1 * (2 * (G2 - G1) / ((a2 - a1) * L) - (b2 - b1) / (a2 - a1) * v) + b1 * v) := by
  field_simp
  ring

/-- For different X contents, the slope du/dv of the coexistence line, expressed as −[∂(ω₂ − ω₁)/∂v]/[∂(ω₂ − ω₁)/∂u], equals −(b2 − b1)/(a2 − a1), which contains neither the formation energies nor the temperature. -/
theorem coexistence_slope_from_compositions (a1 b1 a2 b2 G1 G2 u v L : ℝ) (ha1 : 0 < a1) (hb1 : 0 < b1) (ha2 : 0 < a2) (hb2 : 0 < b2)
    (hL : 0 < L)
    (hne : deriv (fun u ↦ G2 - L / 2 * (a2 * u + b2 * v) - (G1 - L / 2 * (a1 * u + b1 * v))) u ≠ 0)
    (hne1 : a2 - a1 ≠ 0) :
    (-deriv (fun v ↦ G2 - L / 2 * (a2 * u + b2 * v) - (G1 - L / 2 * (a1 * u + b1 * v))) v) / deriv (fun u ↦ G2 - L / 2 * (a2 * u + b2 * v) - (G1 - L / 2 * (a1 * u + b1 * v))) u = (-(b2 - b1)) / (a2 - a1) := by
  have hder1 : HasDerivAt (fun v ↦ G2 - L / 2 * (a2 * u + b2 * v) - (G1 - L / 2 * (a1 * u + b1 * v))) _ v :=
    (((((hasDerivAt_id' _).const_mul b2).const_add (a2 * u)).const_mul (L / 2)).const_sub G2).fun_sub (((((hasDerivAt_id' _).const_mul b1).const_add (a1 * u)).const_mul (L / 2)).const_sub G1)
  have hder2 : HasDerivAt (fun u ↦ G2 - L / 2 * (a2 * u + b2 * v) - (G1 - L / 2 * (a1 * u + b1 * v))) _ u :=
    (((((hasDerivAt_id' _).const_mul a2).add_const (b2 * v)).const_mul (L / 2)).const_sub G2).fun_sub (((((hasDerivAt_id' _).const_mul a1).add_const (b1 * v)).const_mul (L / 2)).const_sub G1)
  rw [hder1.deriv, hder2.deriv]
  grind

/-- Two phases with the same Y content b1 and different X contents have equal ω on the horizontal line u = 2(G2 − G1)/[(a2 − a1)L], for every v. -/
theorem equal_y_contents_gibbs_energies_equal_on_horizontal_line (a1 b1 a2 G1 G2 v L : ℝ) (ha1 : 0 < a1) (hb1 : 0 < b1) (ha2 : 0 < a2) (hL : 0 < L)
    (hne : (a2 - a1) * L ≠ 0) :
    G2 - L / 2 * (a2 * (2 * (G2 - G1) / ((a2 - a1) * L)) + b1 * v) = G1 - L / 2 * (a1 * (2 * (G2 - G1) / ((a2 - a1) * L)) + b1 * v) := by
  grind

/-- Two phases with the same X content a1 and different Y contents have equal ω on the vertical line v = 2(G2 − G1)/[(b2 − b1)L], for every u. -/
theorem equal_x_contents_gibbs_energies_equal_on_vertical_line (a1 b1 b2 G1 G2 u L : ℝ) (ha1 : 0 < a1) (hb1 : 0 < b1) (hb2 : 0 < b2) (hL : 0 < L)
    (hne : (b2 - b1) * L ≠ 0) :
    G2 - L / 2 * (a1 * u + b2 * (2 * (G2 - G1) / ((b2 - b1) * L))) = G1 - L / 2 * (a1 * u + b1 * (2 * (G2 - G1) / ((b2 - b1) * L))) := by
  grind

/-- For formula units with mm and kk metal atoms, a1 and a2 atoms of X, and b1 and b2 atoms of Y, the slope formed from the contents per metal atom equals −(mm·b2 − kk·b1)/(mm·a2 − kk·a1), provided the X contents per metal atom differ. -/
theorem slope_for_formulas_with_several_metal_atoms (a1 b1 a2 b2 mm kk : ℝ) (ha1 : 0 < a1) (hb1 : 0 < b1) (ha2 : 0 < a2) (hb2 : 0 < b2)
    (hmm : 0 < mm) (hkk : 0 < kk) (hne : a2 / kk - a1 / mm ≠ 0)
    (hne1 : mm * a2 - kk * a1 ≠ 0) :
    (-(b2 / kk - b1 / mm)) / (a2 / kk - a1 / mm) = (-(mm * b2 - kk * b1)) / (mm * a2 - kk * a1) := by
  field_simp

/-- The combination ω(ZnS) + 4ω(ZnO) − ω(ZnSO₄) equals the constant G1 + 4·G2 − G3 at all partial pressures of S₂ and O₂. -/
theorem zinc_phase_combination_independent_of_pressures (G1 G2 G3 u v L : ℝ) (hL : 0 < L) :
    G1 - L / 2 * u + 4 * (G2 - L / 2 * v) - (G3 - L / 2 * (u + 4 * v)) = G1 + 4 * G2 - G3 := by
  ring

end CoexistenceLinesAndTheirSlopesIn
